import Mathlib

/-!
# Auger recombination and hole diffusion in an n-type silicon emitter

Holes are injected into the uniformly doped n-type emitter of a silicon transistor. The emitter is quasi-neutral, field-free and fully ionised, so its equilibrium electron density equals the doping Nd. The equilibrium hole density is pp, and yy is the excess density, the same for electrons and holes. The Auger process with two electrons and one hole has the net rate Cc·n·(n·p − Nd·pp), where Cc is the Auger coefficient, n = Nd + yy and p = pp + yy.

For the diffusion of the excess holes, zz is the depth into the emitter measured from the junction, ww is the depth of a contact at which the excess hole density is zero, and ll is the hole diffusion length. The excess hole density, divided by its value at zz = 0, is taken as sinh((ww − zz)/ll)/sinh(ww/ll).
-/

open Real

namespace AugerRecombinationAndHoleDiffusionIn

/-- The derivative of the net Auger rate with respect to the excess density, taken at zero excess density, is the Auger coefficient times the doping times the sum of the doping and the equilibrium hole density. -/
theorem deriv_net_auger_rate_at_zero_excess (Cc Nd pp : ℝ) (hCc : 0 < Cc) (hNd : 0 < Nd) (hpp : 0 < pp) :
    deriv (fun yy ↦ Cc * (Nd + yy) * ((Nd + yy) * (pp + yy) - Nd * pp)) 0 = Cc * Nd * (Nd + pp) := by
  have hder : HasDerivAt (fun yy ↦ Cc * (Nd + yy) * ((Nd + yy) * (pp + yy) - Nd * pp)) _ 0 :=
    (((hasDerivAt_id' _).const_add Nd).const_mul Cc).fun_mul ((((hasDerivAt_id' _).const_add Nd).fun_mul ((hasDerivAt_id' _).const_add pp)).sub_const (Nd * pp))
  rw [hder.deriv]
  ring

/-- For an emitter of finite depth, the negative slope of the normalized excess hole profile at the junction is coth(ww/ll)/ll, written here with cosh and sinh. -/
theorem neg_slope_of_normalized_hole_profile_at_junction (ww ll : ℝ) (hww : 0 < ww) (hll : 0 < ll) :
    -deriv (fun zz ↦ sinh ((ww - zz) / ll) / sinh (ww / ll)) 0 = cosh (ww / ll) / (ll * sinh (ww / ll)) := by
  have hder : HasDerivAt (fun zz ↦ sinh ((ww - zz) / ll) / sinh (ww / ll)) _ 0 :=
    (((hasDerivAt_id' _).const_sub ww).div_const ll).sinh.div_const (sinh (ww / ll))
  rw [hder.deriv]
  ring

end AugerRecombinationAndHoleDiffusionIn
